import Mathlib

/-!
# End values of the slope of a clamped nanobridge under tension and a central load

A beam of length L, such as a gold nanobridge, is clamped at both ends and loaded at its middle by a transverse force Qf. Its bending stiffness is Dd. Surface stress on its faces produces an axial tension N₀, and k = √(N₀/Dd), so that Dd·k² is N₀. The quantities L, k, Dd and Qf are taken to be positive.

Let x be the distance along the axis from the left clamp, w(x) the small deflection and s = dw/dx its slope. On the left half, 0 ≤ x ≤ L/2, the slope obeys Dd·d²s/dx² − N₀·s = −Qf/2. Clamping requires s(0) = 0, and symmetry about the middle requires s(L/2) = 0. The theorems check these two boundary conditions for the expression

s(x) = Qf/(2·Dd·k²) · [1 − cosh(k(x − L/4))/cosh(kL/4)].
-/

open Real

namespace EndValuesOfTheSlopeOf

/-- The expression for the slope of the deflected beam is zero at the left clamp, x = 0. -/
theorem slope_vanishes_at_clamp (L k Dd Qf : ℝ) (hL : 0 < L) (hk : 0 < k) (hDd : 0 < Dd) (hQf : 0 < Qf) :
    Qf / (2 * Dd * k ^ 2) * (1 - cosh (k * (0 - L / 4)) / cosh (k * L / 4)) = 0 := by
  simp only [Real.sinh_eq, Real.cosh_eq, Real.tanh_eq_sinh_div_cosh]
  field_simp
  ring

/-- The expression for the slope of the deflected beam is zero at the middle, x = L/2, where the force acts. -/
theorem slope_vanishes_at_midspan (L k Dd Qf : ℝ) (hL : 0 < L) (hk : 0 < k) (hDd : 0 < Dd) (hQf : 0 < Qf) :
    Qf / (2 * Dd * k ^ 2) * (1 - cosh (k * (L / 2 - L / 4)) / cosh (k * L / 4)) = 0 := by
  field_simp
  ring

end EndValuesOfTheSlopeOf
